import Mathlib

/-!
# Braced square lattice: effective spring stiffness and elastic energy

A square lattice has harmonic central-force springs along the sides and both diagonals (braces) of every square, all unstretched at rest. For random dilution, each spring is present with probability p, and the network is replaced by a uniform medium. The effective-medium condition requires that the extension of one spring, averaged over its being present or missing, equals its extension in the medium. km is the effective spring stiffness divided by that of a present spring. H is the spring's share: the effective stiffness (undivided) times the extension that a unit pair of opposite forces, applied along the spring at its ends, produces in the medium.

For the elastic energy under a small uniform strain, ks and kb are the effective stiffnesses of sides and braces, exx and eyy the normal strains along the sides, and gam = 2ε_xy the shear strain.
-/

open Real

namespace BracedSquareLatticeEffectiveSpringStiffness

/-- If the relative effective stiffness is km = (p − H)/(1 − H), the contributions of a present and a missing spring balance as the effective-medium condition requires. -/
theorem effective_stiffness_satisfies_medium_condition (p H km : ℝ) (hp : 0 < p) (hH : 0 < H) (hne : 1 - H ≠ 0) (hne1 : km * (1 - H) + H ≠ 0)
    (hne2 : km * (1 - H) ≠ 0) (ekm : km = (p - H) / (1 - H)) :
    p * (1 - km) / (km * (1 - H) + H) = (1 - p) * km / (km * (1 - H)) := by
  subst ekm
  grind

/-- The energy per area of the sides and the two sets of braces equals the elastic energy of a square lattice with C₁₁ = ks + kb and C₁₂ = C₄₄ = kb. -/
theorem side_and_brace_energy_in_elastic_constant_form (exx eyy gam ks kb : ℝ) (hks : 0 < ks) (hkb : 0 < kb) :
    ks * (exx ^ 2 + eyy ^ 2) / 2 + kb * ((exx + eyy + gam) ^ 2 + (exx + eyy - gam) ^ 2) / 4 = (ks + kb) * (exx ^ 2 + eyy ^ 2) / 2 + kb * exx * eyy + kb * gam ^ 2 / 2 := by
  ring

end BracedSquareLatticeEffectiveSpringStiffness
